import Mathlib

/-!
# Lowering of a resin's glass transition by dissolved water

A resin and dissolved water form one ideal phase at fixed pressure. Tp and Tw (Tw < Tp) are the absolute glass transition temperatures of pure resin and water, where each component's liquid and glass entropies are equal. The liquid-minus-glass heat-capacity steps per unit mass are positive and constant. The mixing entropy is the same in liquid and glass, and the mixture's entropy is continuous at its transition Tg.

Here w is the water mass fraction, k is water's step divided by the resin's, L = ln(Tp/Tw), x = k·w/(1−w), and ph = x/(1+x) is water's share of the mixture's step. The entropy balance gives Tg = Tp·exp(−L·ph), taken as given here. The depression is D = Tp−Tg = S·w·(1−b·w+…), with initial plasticisation slope S = k·Tp·L and b = k−1+k·L/2. The Gordon–Taylor form is TA = (1−ph)·Tp+ph·Tw.
-/

open Real

namespace LoweringOfAResinSGlass

/-- With x = k·w/(1−w), water's share x/(1+x) of the heat-capacity step equals k·w/(1+(k−1)·w). -/
theorem water_share_in_terms_of_mass_fraction (k w : ℝ) (hk : 0 < k) (hw : 0 < w) (hne : 1 + k * w / (1 - w) ≠ 0) (hne1 : 1 - w ≠ 0)
    (hne2 : 1 + (k - 1) * w ≠ 0) :
    k * w / (1 - w) / (1 + k * w / (1 - w)) = k * w / (1 + (k - 1) * w) := by
  field_simp
  ring

/-- For w > 0, the derivative of Tg with respect to the water mass fraction is −k·L·Tg/(1+(k−1)·w)². -/
theorem glass_transition_derivative_in_mass_fraction (Tp L k w : ℝ) (hTp : 0 < Tp) (hL : 0 < L) (hk : 0 < k) (hw : 0 < w)
    (hne : 1 + (k - 1) * w ≠ 0) (hne1 : (1 + (k - 1) * w) ^ 2 ≠ 0) :
    deriv (fun w ↦ Tp * exp ((-L) * k * w / (1 + (k - 1) * w))) w = (-k) * L * Tp * exp ((-L) * k * w / (1 + (k - 1) * w)) / (1 + (k - 1) * w) ^ 2 := by
  have hder : HasDerivAt (fun w ↦ Tp * exp ((-L) * k * w / (1 + (k - 1) * w))) _ w :=
    (((hasDerivAt_id' _).const_mul ((-L) * k)).fun_div (((hasDerivAt_id' _).const_mul (k - 1)).const_add 1) hne).exp.const_mul Tp
  rw [hder.deriv]
  ring

/-- At fixed Tp and Tw, the scaling exponent (k/S)·∂S/∂k of the initial slope is 1. -/
theorem initial_slope_exponent_in_step_ratio (Tp Tw k : ℝ) (hTp : 0 < Tp) (hTw : 0 < Tw) (hk : 0 < k)
    (hne : k * Tp * log (Tp / Tw) ≠ 0) :
    k * deriv (fun k ↦ k * Tp * log (Tp / Tw)) k / (k * Tp * log (Tp / Tw)) = 1 := by
  have hder : HasDerivAt (fun k ↦ k * Tp * log (Tp / Tw)) _ k :=
    ((hasDerivAt_id' _).mul_const Tp).mul_const (log (Tp / Tw))
  rw [hder.deriv]
  grind

/-- At fixed k and Tw, the scaling exponent (Tp/S)·∂S/∂Tp of the initial slope is 1 + 1/ln(Tp/Tw). -/
theorem initial_slope_exponent_in_resin_transition (Tp Tw k : ℝ) (hTp : 0 < Tp) (hTw : 0 < Tw) (hk : 0 < k)
    (hne : k * Tp * log (Tp / Tw) ≠ 0) (hne1 : log (Tp / Tw) ≠ 0) :
    Tp * deriv (fun Tp ↦ k * Tp * log (Tp / Tw)) Tp / (k * Tp * log (Tp / Tw)) = 1 + 1 / log (Tp / Tw) := by
  have hder : HasDerivAt (fun Tp ↦ k * Tp * log (Tp / Tw)) _ Tp :=
    ((hasDerivAt_id' _).const_mul k).fun_mul (((hasDerivAt_id' _).div_const Tw).log (by positivity))
  rw [hder.deriv]
  field_simp

/-- At fixed k and Tp, the scaling exponent (Tw/S)·∂S/∂Tw of the initial slope is −1/ln(Tp/Tw). -/
theorem initial_slope_exponent_in_water_transition (Tp Tw k : ℝ) (hTp : 0 < Tp) (hTw : 0 < Tw) (hk : 0 < k)
    (hne : k * Tp * log (Tp / Tw) ≠ 0) (hne1 : log (Tp / Tw) ≠ 0) :
    Tw * deriv (fun Tw ↦ k * Tp * log (Tp / Tw)) Tw / (k * Tp * log (Tp / Tw)) = (-1) / log (Tp / Tw) := by
  have hder : HasDerivAt (fun Tw ↦ k * Tp * log (Tp / Tw)) _ Tw :=
    (((hasDerivAt_const _ Tp).fun_div (hasDerivAt_id' _) (by positivity)).log (by positivity)).const_mul (k * Tp)
  rw [hder.deriv]
  field_simp
  ring

/-- The step ratio k = 2/(2+L) satisfies k + k·L/2 = 1, so the correction coefficient b is zero there. -/
theorem step_ratio_at_which_quadratic_correction_vanishes (L : ℝ) (hL : 0 < L) :
    2 / (2 + L) + 2 / (2 + L) * L / 2 = 1 := by
  field_simp

/-- The derivative of the relative depression D/Tp = 1 − exp(−L·x/(1+x)) with respect to x equals L at x = 0. -/
theorem relative_depression_initial_slope_in_x (L : ℝ) (hL : 0 < L) :
    deriv (fun x ↦ 1 - exp ((-L) * x / (1 + x))) 0 = L := by
  have hder : HasDerivAt (fun x ↦ 1 - exp ((-L) * x / (1 + x))) _ 0 :=
    (((hasDerivAt_id' _).const_mul (-L)).fun_div ((hasDerivAt_id' _).const_add 1) (by positivity)).exp.const_sub 1
  rw [hder.deriv]
  norm_num

/-- At w = 1, the derivative of Tg with respect to w is −Tp·exp(−L)·L/k, that is, −Tw·L/k. -/
theorem glass_transition_slope_at_pure_water (Tp L k : ℝ) (hTp : 0 < Tp) (hL : 0 < L) (hk : 0 < k) (hne : 1 + (k - 1) * 1 ≠ 0) :
    deriv (fun w ↦ Tp * exp ((-L) * k * w / (1 + (k - 1) * w))) 1 = (-Tp) * exp (-L) * L / k := by
  have hder : HasDerivAt (fun w ↦ Tp * exp ((-L) * k * w / (1 + (k - 1) * w))) _ 1 :=
    (((hasDerivAt_id' _).const_mul ((-L) * k)).fun_div (((hasDerivAt_id' _).const_mul (k - 1)).const_add 1) (by positivity)).exp.const_mul Tp
  rw [hder.deriv]
  grind

/-- At the mass fraction w = 1/(1+k), water's share of the heat-capacity step is one half. -/
theorem water_share_is_half_at_crossover (k : ℝ) (hk : 0 < k) (hne : 1 + (k - 1) * (1 / (1 + k)) ≠ 0) :
    k * (1 / (1 + k)) / (1 + (k - 1) * (1 / (1 + k))) = 1 / 2 := by
  grind

/-- At fixed L and w, the derivative of Tg/Tp with respect to k at equal steps, k = 1, is −L·w·(1−w)·exp(−L·w). -/
theorem glass_transition_sensitivity_to_step_ratio_at_equal_steps (L w : ℝ) (hL : 0 < L) (hw : 0 < w) (hne : 1 + (1 - 1) * w ≠ 0) :
    deriv (fun k ↦ exp ((-L) * k * w / (1 + (k - 1) * w))) 1 = (-L) * w * (1 - w) * exp ((-L) * w) := by
  have hder : HasDerivAt (fun k ↦ exp ((-L) * k * w / (1 + (k - 1) * w))) _ 1 :=
    ((((hasDerivAt_id' _).const_mul (-L)).mul_const w).fun_div ((((hasDerivAt_id' _).sub_const 1).mul_const w).const_add 1) (by positivity)).exp
  rw [hder.deriv]
  ring

/-- At w = 0, the derivative of the Gordon–Taylor temperature TA with respect to w is −k·(Tp−Tw). -/
theorem gordon_taylor_initial_slope (Tp Tw k : ℝ) (hTp : 0 < Tp) (hTw : 0 < Tw) (hk : 0 < k) (hne : 1 + (k - 1) * 0 ≠ 0) :
    deriv (fun w ↦ Tp + (Tw - Tp) * k * w / (1 + (k - 1) * w)) 0 = (-k) * (Tp - Tw) := by
  have hder : HasDerivAt (fun w ↦ Tp + (Tw - Tp) * k * w / (1 + (k - 1) * w)) _ 0 :=
    (((hasDerivAt_id' _).const_mul ((Tw - Tp) * k)).fun_div (((hasDerivAt_id' _).const_mul (k - 1)).const_add 1) (by positivity)).const_add Tp
  rw [hder.deriv]
  ring

end LoweringOfAResinSGlass
